import Mathlib

/-!
# Adatom supply from a terrace to its two bounding steps

A terrace of width w on a growing stepped surface lies between two straight, parallel steps. Rd growth units are deposited on it per area and time. Adatoms neither desorb nor nucleate, and they diffuse fast enough for their density cad to be uniform. The density is quasi-stationary, and adatoms swept up by the moving steps are neglected. The coefficient kl describes attachment to a step from its lower terrace, ku attachment from its upper terrace. The terrace is thus the lower terrace of the step at its uphill edge and the upper terrace of the step at its downhill edge. The adatom densities in equilibrium with these steps are c1 (uphill) and c2 (downhill). The adatom density is taken as cad = (Rd·w + kl·c1 + ku·c2)/(kl + ku). Supplies to the steps are net rates per unit step length.
-/

open Real

namespace AdatomSupplyFromATerraceTo

/-- At the given adatom density, the net supplies to the uphill and downhill steps add up to the amount deposited on the terrace. -/
theorem total_supply_to_steps_eq_deposition (ku kl Rd w c1 c2 cad : ℝ) (hku : 0 < ku) (hkl : 0 < kl) (hRd : 0 < Rd) (hw : 0 < w)
    (hc1 : 0 < c1) (hc2 : 0 < c2) (ecad : cad = (Rd * w + kl * c1 + ku * c2) / (kl + ku)) :
    kl * (cad - c1) + ku * (cad - c2) = Rd * w := by
  subst ecad
  field_simp
  ring

/-- The uphill step receives the fraction kl/(ku + kl) of the deposited material, plus an exchange term equal to ku·kl/(ku + kl) times the difference c2 − c1 of the equilibrium densities. -/
theorem supply_to_uphill_step (ku kl Rd w c1 c2 cad : ℝ) (hku : 0 < ku) (hkl : 0 < kl) (hRd : 0 < Rd) (hw : 0 < w)
    (hc1 : 0 < c1) (hc2 : 0 < c2) (ecad : cad = (Rd * w + kl * c1 + ku * c2) / (kl + ku)) :
    kl * (cad - c1) = kl / (ku + kl) * Rd * w + ku * kl / (ku + kl) * (c2 - c1) := by
  subst ecad
  field_simp
  ring

/-- The downhill step receives the fraction ku/(ku + kl) of the deposited material, plus an exchange term equal to ku·kl/(ku + kl) times the difference c1 − c2 of the equilibrium densities. -/
theorem supply_to_downhill_step (ku kl Rd w c1 c2 cad : ℝ) (hku : 0 < ku) (hkl : 0 < kl) (hRd : 0 < Rd) (hw : 0 < w)
    (hc1 : 0 < c1) (hc2 : 0 < c2) (ecad : cad = (Rd * w + kl * c1 + ku * c2) / (kl + ku)) :
    ku * (cad - c2) = ku / (ku + kl) * Rd * w + ku * kl / (ku + kl) * (c1 - c2) := by
  subst ecad
  field_simp
  ring

end AdatomSupplyFromATerraceTo
